import Mathlib

/-!
# Time-even parameter count for n Kramers pairs and the spin–orbit level separation in a model p shell

For n real orbitals times spin (n Kramers pairs), a Hermitian one-electron operator that is even under time reversal has a real symmetric spin-free part, with n(n+1)/2 real parameters, and three imaginary antisymmetric spin-dependent parts, with 3n(n−1)/2 in total. The theorem takes n as a positive real number.

For n = 3, consider a model p shell at zero magnetic field with Hamiltonian H = ΔΠ_z + ζ l·s. Here Π_z projects on p_z, which is assumed to lie Δ > 0 above p_x and p_y, and ζ > 0 is the spin–orbit constant. Let x = ζ/Δ. In the basis (p_z↑, p₊↓), the m_j = 1/2 block of H/Δ has diagonal elements 1 and −x/2 and off-diagonal element x/√2. Rx is the separation of its two eigenvalues, in units of Δ; its expression Rx = √(1 + x + 9x²/4) is taken as a premise.
-/

open Real

namespace TimeEvenParameterCountForN

/-- The spin-free count n(n+1)/2 and the spin-dependent count 3n(n−1)/2 add up to n(2n−1), the parameter count of a time-even Hermitian operator. -/
theorem spin_free_and_spin_dependent_counts_sum_to_time_even_count (n : ℝ) (hn : 0 < n) :
    n * (n + 1) / 2 + 3 * n * (n - 1) / 2 = n * (2 * n - 1) := by
  ring

/-- For x > 0, the square of the level separation Rx = √(1 + x + 9x²/4) equals (3x/2 + 1/3)² + 8/9. -/
theorem level_separation_squared_as_completed_square (x Rx : ℝ) (hx : 0 < x) (eRx : Rx = √(1 + x + 9 * x ^ 2 / 4)) :
    Rx ^ 2 = (3 * x / 2 + 1 / 3) ^ 2 + 8 / 9 := by
  subst eRx
  rw [Real.sq_sqrt (by positivity)]
  ring

end TimeEvenParameterCountForN
